import Mathlib

/-!
# Level shifts from the quartic term of a transmon

A transmon is a capacitance C in parallel with a Josephson junction. Its flux X ranges over the real line, and its cosine potential is expanded to fourth order, giving a harmonic oscillator plus V = −λX⁴, treated in first-order perturbation theory. With ladder operators a, a† and N = a†a, this term is V = −(E_C/12)(a + a†)⁴, where E_C = e²/(2C) is the charging energy. The shift of level n is ⟨n|V|n⟩, that is, −E_C/12 times the squared norm of (a + a†)²|n⟩. Weyl ordering gives the number-conserving part of V as −(E_C/8)[(2N + 1)² + 1]. The normally ordered product a†²a² equals N(N − 1). In the theorems, which are algebraic identities, n stands for the excitation number, the eigenvalue of N, and is taken to be a positive real number.
-/

open Real

namespace LevelShiftsFromTheQuarticTerm

/-- For n > 0, the terms n(n − 1), (2n + 1)² and (n + 1)(n + 2), which are the squared components of (a + a†)²|n⟩ along |n − 2⟩, |n⟩ and |n + 2⟩, add up to 6n² + 6n + 3. -/
theorem sum_of_squared_ladder_amplitudes (n : ℝ) (hn : 0 < n) :
    n * (n - 1) + (2 * n + 1) ^ 2 + (n + 1) * (n + 2) = 6 * n ^ 2 + 6 * n + 3 := by
  ring

/-- For n > 0, the first-order level shift in units of E_C, −[(2n + 1)² + 1]/8, equals −n(n − 1)/2 − n − 1/4. The three terms correspond to a†²a², a†a and a constant. -/
theorem quartic_level_shift_in_normal_ordered_form (n : ℝ) (hn : 0 < n) :
    (-((2 * n + 1) ^ 2 + 1)) / 8 = (-n) * (n - 1) / 2 - n - 1 / 4 := by
  ring

end LevelShiftsFromTheQuarticTerm
